import Mathlib

/-!
# Ionised donors and charge balance in an n-type semiconductor

A uniform n-type semiconductor in thermal equilibrium at temperature T holds donors that each bind at most one electron, independently of one another. The electron gas in the conduction band is nondegenerate, there are no acceptors, and holes are neglected. In both theorems x is the electron concentration in the band.

In the first theorem, q is the effective density of states N_c of the conduction band, g is the number of neutral states of a donor divided by the number of its ionised states, and s = E/(k_B T), with E the ionisation energy of the donor.

In the second theorem, two donor species have the concentrations p and q. The electron concentrations at which half of the species is ionised are a for the species with concentration p and b for the one with concentration q.
-/

open Real

namespace IonisedDonorsAndChargeBalanceIn

/-- The ionised fraction of a donor species, 1/(1 + g (x/q) exp(s)), equals n₁/(x + n₁) with n₁ = (q/g) exp(−s). -/
theorem ionised_fraction_eq_half_ionisation_form (x q g s : ℝ) (hx : 0 < x) (hq : 0 < q) (hg : 0 < g) (hs : 0 < s) :
    1 / (1 + g * (x / q) * exp s) = q / g * exp (-s) / (x + q / g * exp (-s)) := by
  simp only [Real.exp_add, Real.exp_sub, Real.exp_neg]
  field_simp
  ring

/-- For two donor species, the electron concentration minus the total concentration of ionised donors, multiplied by (x + a)(x + b), equals a cubic polynomial in the electron concentration. -/
theorem two_donor_charge_balance_as_cubic (x a b p q : ℝ) (hx : 0 < x) (ha : 0 < a) (hb : 0 < b) (hp : 0 < p) (hq : 0 < q) :
    (x + a) * (x + b) * (x - p * a / (x + a) - q * b / (x + b)) = x ^ 3 + (a + b) * x ^ 2 + (a * b - p * a - q * b) * x - a * b * (p + q) := by
  field_simp
  ring

end IonisedDonorsAndChargeBalanceIn
